import Mathlib

/-!
# Load-size effect on film growth in a well-mixed batch reactor

A hot-wall batch reactor deposits silicon nitride from a dilute silicon precursor in excess ammonia. The gas is well mixed and in steady state, and the precursor leaves by the exhaust or by a first-order reaction on hot surfaces. The volume flow Q, at reactor temperature and pressure, is unchanged by the reaction.

k is the surface rate constant, cf the inlet precursor concentration and v the film volume formed per mole of precursor consumed. A0 is the fixed hot area, A1 the reacting area of one wafer and N the number of wafers, treated as continuous. The growth rate is k v cf/(1 + k(A0 + N A1)/Q), and ss is the load sensitivity, −k N A1/(Q + k(A0 + N A1)).

x is N divided by the crossover load (Q/k + A0)/A1. Relative to its value without wafers, the growth rate is 1/(1 + x).
-/

open Real

namespace LoadSizeEffectOnFilmGrowth

/-- The logarithmic derivative of the growth rate with respect to the logarithm of the number of wafers, at fixed flow, rate constant and inlet concentration, equals −k N A1/(Q + k(A0 + N A1)). -/
theorem load_sensitivity_of_growth_rate (k A0 A1 N Q cf v ss : ℝ) (hk : 0 < k) (hA0 : 0 < A0) (hA1 : 0 < A1) (hN : 0 < N)
    (hQ : 0 < Q) (hcf : 0 < cf) (hv : 0 < v)
    (ess : ss = (-k) * N * A1 / (Q + k * (A0 + N * A1))) :
    N * deriv (fun N ↦ log (k * v * cf / (1 + k * (A0 + N * A1) / Q))) N = ss := by
  subst ess
  have hder : HasDerivAt (fun N ↦ log (k * v * cf / (1 + k * (A0 + N * A1) / Q))) _ N :=
    ((hasDerivAt_const _ (k * v * cf)).fun_div ((((((hasDerivAt_id' _).mul_const A1).const_add A0).const_mul k).div_const Q).const_add 1) (by positivity)).log (by positivity)
  rw [hder.deriv]
  field_simp
  ring

/-- At zero fixed hot area, the derivative of the logarithm of the growth rate with respect to that area is −1/(Q/k + N A1). -/
theorem log_growth_rate_slope_at_zero_fixed_area (k A1 N Q cf v : ℝ) (hk : 0 < k) (hA1 : 0 < A1) (hN : 0 < N) (hQ : 0 < Q) (hcf : 0 < cf)
    (hv : 0 < v) (hne : 1 + k * (0 + N * A1) / Q ≠ 0) :
    deriv (fun A0 ↦ log (k * v * cf / (1 + k * (A0 + N * A1) / Q))) 0 = (-1) / (Q / k + N * A1) := by
  have hder : HasDerivAt (fun A0 ↦ log (k * v * cf / (1 + k * (A0 + N * A1) / Q))) _ 0 :=
    ((hasDerivAt_const _ (k * v * cf)).fun_div (((((hasDerivAt_id' _).add_const (N * A1)).const_mul k).div_const Q).const_add 1) (by positivity)).log (by positivity)
  rw [hder.deriv]
  field_simp
  ring

/-- The small-load form 1 − x of the relative growth rate, divided by the full expression 1/(1 + x), equals 1 − x². It therefore lies below the full expression by the fraction x². -/
theorem small_load_form_ratio_to_full_growth_rate (x : ℝ) (hx : 0 < x) :
    (1 - x) / (1 / (1 + x)) = 1 - x ^ 2 := by
  field_simp
  ring

/-- The corrected large-load form (1/x)(1 − 1/x) of the relative growth rate, divided by the full expression 1/(1 + x), equals 1 − 1/x². It therefore lies below the full expression by the fraction 1/x². -/
theorem large_load_form_ratio_to_full_growth_rate (x : ℝ) (hx : 0 < x) :
    1 / x * (1 - 1 / x) / (1 / (1 + x)) = 1 - 1 / x ^ 2 := by
  field_simp
  ring

end LoadSizeEffectOnFilmGrowth
